import Mathlib

/-!
# Ambipolar diffusion and recombination in an electron–hole plasma

An undoped semiconductor layer is flooded with electrons and holes of equal density p. Transport is by drift and diffusion with constant electron and hole mobilities mun and mup. VT = k_BT/q is the thermal voltage, so the Einstein relation gives the diffusion coefficients mun·VT for electrons and mup·VT for holes. Das is the ambipolar diffusion coefficient at equal densities, and Bs = (mun − mup)/(mun + mup) is the mobility contrast.

Recombination runs through a single trap level with stationary occupancy and follows the Shockley–Read–Hall rate, with electron lifetime tn and hole lifetime tp. ni is the intrinsic density. The trap level is placed so that both carrier densities equal ni when the Fermi level lies at it.
-/

open Real

namespace AmbipolarDiffusionAndRecombinationInAn

/-- The ambipolar diffusion coefficient at equal carrier densities is the hole diffusion coefficient multiplied by 1 + Bs. -/
theorem ambipolar_diffusion_from_hole_diffusion (mun mup VT Bs Das : ℝ) (hmun : 0 < mun) (hmup : 0 < mup) (hVT : 0 < VT)
    (eBs : Bs = (mun - mup) / (mun + mup)) (eDas : Das = 2 * VT * mun * mup / (mun + mup)) :
    (1 + Bs) * mup * VT = Das := by
  subst eDas eBs
  field_simp
  ring

/-- The ambipolar diffusion coefficient at equal carrier densities is the electron diffusion coefficient multiplied by 1 − Bs. -/
theorem ambipolar_diffusion_from_electron_diffusion (mun mup VT Bs Das : ℝ) (hmun : 0 < mun) (hmup : 0 < mup) (hVT : 0 < VT)
    (eBs : Bs = (mun - mup) / (mun + mup)) (eDas : Das = 2 * VT * mun * mup / (mun + mup)) :
    (1 - Bs) * mun * VT = Das := by
  subst eDas eBs
  field_simp
  ring

/-- At equal electron and hole densities, the Shockley–Read–Hall rate for this trap level equals the excess of p over the intrinsic density, divided by the sum of the two lifetimes. -/
theorem srh_rate_at_equal_densities (p tn tp ni : ℝ) (hp : 0 < p) (htn : 0 < tn) (htp : 0 < tp) (hni : 0 < ni) :
    (p ^ 2 - ni ^ 2) / (tp * (p + ni) + tn * (p + ni)) = (p - ni) / (tn + tp) := by
  field_simp
  ring

end AmbipolarDiffusionAndRecombinationInAn
